import Mathlib

/-!
# Indium enrichment of InAlN by unequal prereaction losses

InAlN grows from trimethylindium, trimethylaluminium and ammonia. In an isothermal, isobaric plug-flow zone, each dilute precursor equilibrates (constant K) with its ammonia adduct, which is lost with first-order rate constant κ. Equal fractions of both surviving metals enter the layer.

Survival: v is the volume passed, w the volumetric flow, q the adduct fraction, and k=κ.

Composition: z is the feed's indium fraction and w=exp(Δ) the indium-to-aluminium ratio of incorporation efficiencies. The layer's indium fraction is wz/(1+(w−1)z), called xf for logit shift Δ=d and xg for a hypothetical feed-dependent shift Δ=d·z.

Pressure: u is the pressure, q=Ky and k=κV/(FRT), with ammonia mole fraction y, zone volume V, total molar flow F, gas constant R and temperature T. Thus ku is κ times the residence time, θ=qu/(1+qu) the adduct fraction, and kuθ the Damköhler number.
-/

open Real

namespace IndiumEnrichmentOfInalnByUnequal

/-- The surviving fraction exp(−kqv/w) of a metal satisfies the plug-flow balance: its derivative with respect to the volume passed v is −kq/w times the fraction itself. -/
theorem surviving_fraction_satisfies_plug_flow_balance (w q k v : ℝ) (hw : 0 < w) (hq : 0 < q) (hk : 0 < k) (hv : 0 < v) :
    deriv (fun v ↦ exp ((-k) * q * v / w)) v = (-k) * q / w * exp ((-k) * q * v / w) := by
  have hder : HasDerivAt (fun v ↦ exp ((-k) * q * v / w)) _ v :=
    (((hasDerivAt_id' _).const_mul ((-k) * q)).div_const w).exp
  rw [hder.deriv]
  ring

/-- The composition error, the layer's indium fraction minus the feed fraction z, equals (w−1)z(1−z)/(1+(w−1)z), where w is the efficiency ratio. -/
theorem composition_error_closed_form (z w : ℝ) (hz : 0 < z) (hw : 0 < w) (hne : 1 + (w - 1) * z ≠ 0) :
    w * z / (1 + (w - 1) * z) - z = (w - 1) * z * (1 - z) / (1 + (w - 1) * z) := by
  grind

/-- At fixed efficiency ratio w, the derivative of the composition error with respect to the feed fraction z is w/(1+(w−1)z)² − 1. -/
theorem composition_error_deriv_wrt_feed (z w : ℝ) (hz : 0 < z) (hw : 0 < w) (hne : 1 + (w - 1) * z ≠ 0)
    (hne1 : (1 + (w - 1) * z) ^ 2 ≠ 0) :
    deriv (fun z ↦ w * z / (1 + (w - 1) * z) - z) z = w / (1 + (w - 1) * z) ^ 2 - 1 := by
  have hder : HasDerivAt (fun z ↦ w * z / (1 + (w - 1) * z) - z) _ z :=
    (((hasDerivAt_id' _).const_mul w).fun_div (((hasDerivAt_id' _).const_mul (w - 1)).const_add 1) hne).fun_sub (hasDerivAt_id' _)
  rw [hder.deriv]
  ring

/-- If the logit shift is proportional to the feed fraction, Δ = d·z with d > 0, the derivative of the layer's indium fraction xg with respect to z is exp(Δ)/(1+(exp(Δ)−1)z)² plus the term xg(1−xg)·d. -/
theorem layer_fraction_deriv_wrt_feed_for_proportional_shift (z d xg : ℝ) (hz : 0 < z) (hd : 0 < d) (hne : 1 + (exp (d * z) - 1) * z ≠ 0)
    (hne1 : (1 + (exp (d * z) - 1) * z) ^ 2 ≠ 0)
    (exg : xg = exp (d * z) * z / (1 + (exp (d * z) - 1) * z)) :
    deriv (fun z ↦ exp (d * z) * z / (1 + (exp (d * z) - 1) * z)) z = exp (d * z) / (1 + (exp (d * z) - 1) * z) ^ 2 + xg * (1 - xg) * d := by
  subst exg
  have hder : HasDerivAt (fun z ↦ exp (d * z) * z / (1 + (exp (d * z) - 1) * z)) _ z :=
    (((hasDerivAt_id' _).const_mul d).exp.fun_mul (hasDerivAt_id' _)).fun_div (((((hasDerivAt_id' _).const_mul d).exp.sub_const 1).fun_mul (hasDerivAt_id' _)).const_add 1) hne
  rw [hder.deriv]
  grind

/-- At fixed feed fraction z, the derivative of the layer's indium fraction xf with respect to the logit shift d, taken at d > 0, is xf(1−xf). -/
theorem layer_fraction_deriv_wrt_logit_shift (z d xf : ℝ) (hz : 0 < z) (hd : 0 < d) (hne : 1 + (exp d - 1) * z ≠ 0)
    (exf : xf = exp d * z / (1 + (exp d - 1) * z)) :
    deriv (fun d ↦ exp d * z / (1 + (exp d - 1) * z)) d = xf * (1 - xf) := by
  subst exf
  have hder : HasDerivAt (fun d ↦ exp d * z / (1 + (exp d - 1) * z)) _ d :=
    ((hasDerivAt_id' _).exp.mul_const z).fun_div ((((hasDerivAt_id' _).exp.sub_const 1).mul_const z).const_add 1) hne
  rw [hder.deriv]
  grind

/-- For one precursor at fixed k and q, the pressure u times the derivative of the Damköhler number kuθ with respect to u equals kuθ(2−θ), where θ = qu/(1+qu) is the adduct fraction. -/
theorem damkohler_number_deriv_wrt_log_pressure (u q k : ℝ) (hu : 0 < u) (hq : 0 < q) (hk : 0 < k) :
    u * deriv (fun u ↦ k * u * q * u / (1 + q * u)) u = k * u * (q * u / (1 + q * u)) * (2 - q * u / (1 + q * u)) := by
  have hder : HasDerivAt (fun u ↦ k * u * q * u / (1 + q * u)) _ u :=
    ((((hasDerivAt_id' _).const_mul k).mul_const q).fun_mul (hasDerivAt_id' _)).fun_div (((hasDerivAt_id' _).const_mul q).const_add 1) (by positivity)
  rw [hder.deriv]
  field_simp
  ring

end IndiumEnrichmentOfInalnByUnequal
